import Mathlib

/-!
# Polarisation and gradient energy in a (Ba,Sr)TiO₃ film

An insulating (Ba,Sr)TiO₃ film of thickness ht lies between electrodes at z = −ht/2 and z = ht/2. All fields depend on z alone, and the polarisation P is required to vanish at both electrodes. D is the uniform electric displacement and chi the susceptibility for uniform polarisation. The polarisation profile is P(z) = D·chi/(1 + chi)·[1 − cosh(z/l)/cosh(ht/(2l))].

The energy density of the material is P²/(2ε₀·chi) + gg·p²/2 + cc·S²/2 + ff·S·p. Here S is the strain along z, p = dP/dz, gg the gradient coefficient, cc the elastic stiffness and ff the flexocoupling coefficient. The length l is given by l² = g·ε₀·chi/(1 + chi), with g = gg − ff²/cc.
-/

open Real

namespace PolarisationAndGradientEnergyInA

/-- At z = ht/2, adding the polarisation given by the profile to the displacement D leaves D unchanged, so the polarisation is zero there. -/
theorem polarisation_vanishes_at_upper_electrode (l ht chi D : ℝ) (hl : 0 < l) (hht : 0 < ht) (hchi : 0 < chi) (hD : 0 < D) :
    D + D * chi / (1 + chi) * (1 - cosh (ht / 2 / l) / cosh (ht / (2 * l))) = D := by
  field_simp
  ring

/-- At z = −ht/2, adding the polarisation given by the profile to the displacement D leaves D unchanged, so the polarisation is zero there. -/
theorem polarisation_vanishes_at_lower_electrode (l ht chi D : ℝ) (hl : 0 < l) (hht : 0 < ht) (hchi : 0 < chi) (hD : 0 < D) :
    D + D * chi / (1 + chi) * (1 - cosh ((-ht) / 2 / l) / cosh (ht / (2 * l))) = D := by
  simp only [Real.sinh_eq, Real.cosh_eq, Real.tanh_eq_sinh_div_cosh]
  field_simp
  ring

/-- The elastic, flexoelectric and gradient terms of the energy density equal a square containing the strain plus a term in p² with the coefficient (gg − ff²/cc)/2. -/
theorem strain_gradient_energy_complete_square (gg ff cc S p : ℝ) (hgg : 0 < gg) (hff : 0 < ff) (hcc : 0 < cc) :
    cc * S ^ 2 / 2 + ff * S * p + gg * p ^ 2 / 2 = cc / 2 * (S + ff * p / cc) ^ 2 + (gg - ff ^ 2 / cc) * p ^ 2 / 2 := by
  field_simp
  ring

end PolarisationAndGradientEnergyInA
